import Mathlib

/-!
# Refractive index and group index of a one-resonance Sellmeier material

A lossless, homogeneous, isotropic and non-magnetic dielectric has a refractive index given by a Sellmeier formula with a single resonance. L is the vacuum wavelength of the light, L1 the resonance wavelength and b the dimensionless strength of the resonance, all positive; b and L1 do not depend on L. The refractive index is nf = √(1 + b·L²/(L² − L1²)). The group index ngf, which is the vacuum speed of light divided by the group velocity, enters through its formula for this material, ngf = nf + b·L²·L1²/(nf·(L² − L1²)²), as a premise. The abbreviation uf stands for L²/(L² − L1²). The wavelength L differs from L1, and nf is not zero.
-/

open Real

namespace RefractiveIndexAndGroupIndexOf

/-- The product of the refractive index and the group index equals 1 + b·uf². -/
theorem refractive_index_mul_group_index (b L L1 nf ngf uf : ℝ) (hb : 0 < b) (hL : 0 < L) (hL1 : 0 < L1)
    (hne : L ^ 2 - L1 ^ 2 ≠ 0) (hne1 : nf * (L ^ 2 - L1 ^ 2) ^ 2 ≠ 0)
    (enf : nf = √(1 + b * L ^ 2 / (L ^ 2 - L1 ^ 2)))
    (engf : ngf = nf + b * L ^ 2 * L1 ^ 2 / (nf * (L ^ 2 - L1 ^ 2) ^ 2))
    (euf : uf = L ^ 2 / (L ^ 2 - L1 ^ 2)) :
    nf * ngf = 1 + b * uf ^ 2 := by
  subst euf engf enf
  grind

/-- The square of the resonance wavelength is given by the vacuum wavelength and the two indices at that wavelength: L1² = L²·nf·(ngf − nf)/(nf·ngf − 1), where nf·ngf differs from 1. -/
theorem resonance_wavelength_sq_from_indices (b L L1 nf ngf : ℝ) (hb : 0 < b) (hL : 0 < L) (hL1 : 0 < L1) (hne : L ^ 2 - L1 ^ 2 ≠ 0)
    (hne1 : nf * (L ^ 2 - L1 ^ 2) ^ 2 ≠ 0) (hne2 : nf * ngf - 1 ≠ 0)
    (enf : nf = √(1 + b * L ^ 2 / (L ^ 2 - L1 ^ 2)))
    (engf : ngf = nf + b * L ^ 2 * L1 ^ 2 / (nf * (L ^ 2 - L1 ^ 2) ^ 2)) :
    L ^ 2 * nf * (ngf - nf) / (nf * ngf - 1) = L1 ^ 2 := by
  subst engf enf
  grind

end RefractiveIndexAndGroupIndexOf
